import Mathlib

/-!
# Vibrational excitation of a gate-oxide bond: detailed balance and a level-counting identity

A bond in a gate oxide is modelled as a harmonic oscillator with quantum ħω and bound levels j = 0, …, N. Tunnelling electrons and a lattice in thermal equilibrium at temperature T drive transitions between neighbouring levels. One more excitation from level N breaks the bond.

The symbol y is ħω/(k_B T), so 1/(exp y − 1) is the Bose occupation n_B. The lattice rates for 0 → 1 and 1 → 0 are γn_B and γ(1 + n_B), where γ is the lattice relaxation rate.

The symbol nn is the highest bound level N, and ll is the index l = N − j, which counts levels from the top; both are treated as real numbers. The mean time to break the bond is a sum over l whose terms contain the weight (N + 1)/(N + 1 − l).
-/

open Real

namespace VibrationalExcitationOfAGateOxide

/-- For y = ħω/(k_B T) > 0 and n_B = 1/(exp y − 1), the ratio n_B/(1 + n_B) of the upward to the downward lattice rate equals the Boltzmann factor exp(−y). -/
theorem bose_occupation_ratio_eq_boltzmann_factor (y : ℝ) (hy : 0 < y) (hne : 1 + 1 / (exp y - 1) ≠ 0) (hne1 : exp y - 1 ≠ 0) :
    1 / (exp y - 1) / (1 + 1 / (exp y - 1)) = exp (-y) := by
  simp only [Real.exp_add, Real.exp_sub, Real.exp_neg]
  field_simp
  ring

/-- For highest bound level N > 0 and index l counted from the top, the product (l + 1)(N + 1 − l) minus N + 1 equals l(N − l). -/
theorem level_index_product_difference_eq (nn ll : ℝ) (hnn : 0 < nn) :
    (ll + 1) * (nn + 1 - ll) - (nn + 1) = ll * (nn - ll) := by
  ring

end VibrationalExcitationOfAGateOxide
